import Mathlib

/-!
# Electron loop and Uehling shift of the 1S level: three algebra and calculus steps

One-loop electron vacuum polarisation shifts the 1S level of a hydrogen-like ion with an infinitely heavy point nucleus (Zα ≪ 1, ħ = c = 1).

In the loop, ms is the electron mass, x the Feynman parameter and w = x(1−x). The electron lines carry momenta p and p+q. The theorems use one time and one space component: q0, q1 for the photon momentum q, with qsq = q0²−q1², and l0, l1 for the shifted loop momentum ℓ = p+xq.

To first order, the Uehling shift is −(4α/π)·ms·(Zα)² ∫₀¹ w f(b) dx, where b = 2Zα√w and f(b) = ln(1+b) − b/(1+b). The symbol t is the integration variable in f(b) = ∫₀ᵇ t/(1+t)² dt. The bounds 1−2t < 1/(1+t)² < 1 for t > 0 limit the error of replacing the Uehling potential by a contact potential.
-/

open Real

namespace ElectronLoopAndUehlingShiftOf

/-- With one time and one space component and p = ℓ − xq, the Feynman combination (1 − x)(p² − ms²) + x((p + q)² − ms²) of the two electron denominators equals ℓ² − (ms² − w·qsq). -/
theorem feynman_denominator_in_shifted_momentum (x ms q0 q1 l0 l1 qsq w : ℝ) (hx : 0 < x) (hms : 0 < ms) (eqsq : qsq = q0 ^ 2 - q1 ^ 2)
    (ew : w = x * (1 - x)) :
    (1 - x) * ((l0 - x * q0) ^ 2 - (l1 - x * q1) ^ 2 - ms ^ 2) + x * ((l0 - x * q0 + q0) ^ 2 - (l1 - x * q1 + q1) ^ 2 - ms ^ 2) = l0 ^ 2 - l1 ^ 2 - (ms ^ 2 - w * qsq) := by
  subst ew eqsq
  ring

/-- For b > 0, the function f(b) = ln(1 + b) − b/(1 + b) in the Uehling shift of the 1S level has derivative b/(1 + b)². -/
theorem deriv_uehling_shift_function (b : ℝ) (hb : 0 < b) :
    deriv (fun b ↦ log (1 + b) - b / (1 + b)) b = b / (1 + b) ^ 2 := by
  have hder : HasDerivAt (fun b ↦ log (1 + b) - b / (1 + b)) _ b :=
    (((hasDerivAt_id' _).const_add 1).log (by positivity)).fun_sub ((hasDerivAt_id' _).fun_div ((hasDerivAt_id' _).const_add 1) (by positivity))
  rw [hder.deriv]
  field_simp
  ring

/-- For t > 0, the product (1 − 2t)(1 + t)² equals 1 − 3t² − 2t³. -/
theorem one_sub_two_mul_times_one_add_sq_expansion (t : ℝ) (ht : 0 < t) :
    (1 - 2 * t) * (1 + t) ^ 2 = 1 - 3 * t ^ 2 - 2 * t ^ 3 := by
  ring

end ElectronLoopAndUehlingShiftOf
